import Mathlib

/-!
# Electron motion and displacement-current phase lag in the bulk of a radio-frequency discharge

The uniform bulk of an electronegative discharge carries a field E₀ cos(ωτ), with τ the time. Ions are immobile; electrons (charge −e, mass m) have a constant momentum-transfer frequency ν and give the complex conductivity σ.

In the theorems, t = ωτ and qs = ν/ω. With the electron drift velocity u in units of −eE₀/(mω), the equation of motion reads du/dt + qs·u = cos t. Electron displacement is measured in units of −eE₀/(mω²).

For phasors varying as exp(iωτ), dl = ωε₀/|σ| is the ratio of displacement current to conduction current, and th = arctan(ν/ω). At a given total current, including the displacement current divides the bulk voltage by 1 − dl·exp(−i·th). For dl·cos th < 1, this adds the phase lag φ = arctan(dl·sin th/(1 − dl·cos th)).
-/

open Real

namespace ElectronMotionAndDisplacementCurrentPhase

/-- For t > 0 and qs > 0, the drift velocity u = (qs·cos t + sin t)/(1 + qs²) satisfies the electron equation of motion du/dt + qs·u = cos t. -/
theorem drift_velocity_solves_equation_of_motion (t qs : ℝ) (ht : 0 < t) (hqs : 0 < qs) :
    deriv (fun t ↦ (qs * cos t + sin t) / (1 + qs ^ 2)) t + qs * (qs * cos t + sin t) / (1 + qs ^ 2) = cos t := by
  have hder : HasDerivAt (fun t ↦ (qs * cos t + sin t) / (1 + qs ^ 2)) _ t :=
    (((hasDerivAt_id' _).cos.const_mul qs).fun_add (hasDerivAt_id' _).sin).div_const (1 + qs ^ 2)
  rw [hder.deriv]
  field_simp
  ring

/-- For t > 0 and qs > 0, the electron displacement (qs·sin t − cos t)/(1 + qs²) has the drift velocity (qs·cos t + sin t)/(1 + qs²) as its derivative with respect to t. -/
theorem electron_displacement_derivative_eq_drift_velocity (t qs : ℝ) (ht : 0 < t) (hqs : 0 < qs) :
    deriv (fun t ↦ (qs * sin t - cos t) / (1 + qs ^ 2)) t = (qs * cos t + sin t) / (1 + qs ^ 2) := by
  have hder : HasDerivAt (fun t ↦ (qs * sin t - cos t) / (1 + qs ^ 2)) _ t :=
    (((hasDerivAt_id' _).sin.const_mul qs).fun_sub (hasDerivAt_id' _).cos).div_const (1 + qs ^ 2)
  rw [hder.deriv]
  ring

/-- For th > 0, the derivative of the extra phase lag φ of the bulk voltage with respect to the current ratio dl equals sin th at dl = 0. -/
theorem phase_lag_slope_at_zero_displacement_current (th : ℝ) (hth : 0 < th) (hne : 1 - 0 * cos th ≠ 0) :
    deriv (fun dl ↦ arctan (dl * sin th / (1 - dl * cos th))) 0 = sin th := by
  have hder : HasDerivAt (fun dl ↦ arctan (dl * sin th / (1 - dl * cos th))) _ 0 :=
    (((hasDerivAt_id' _).mul_const (sin th)).fun_div (((hasDerivAt_id' _).mul_const (cos th)).const_sub 1) (by positivity)).arctan
  rw [hder.deriv]
  ring

end ElectronMotionAndDisplacementCurrentPhase
